import Mathlib

/-!
# Growth law of a self-promoted monolayer

Octadecylphosphonic acid adsorbs irreversibly from solution onto equivalent sites of aluminium oxide, at constant temperature and concentration. Neighbours act through the mean coverage x, the fraction of occupied sites. An empty site fills by a direct path with rate constant k, or by a path assisted by adsorbed chains with rate constant k·Kc·x, where Kc is the dimensionless promotion factor. The model's growth law is therefore dx/dt = k(1 − x)(1 + Kc·x), with x = 0 at time t = 0.

The time needed to reach a coverage 0 < x < 1 is ln((1 + Kc·x)/(1 − x))/((1 + Kc)k). Inverting this gives the growth curve xs = (1 − exp(−(1 + Kc)kt))/(1 + Kc·exp(−(1 + Kc)kt)), the coverage at time t. For Kc > 1 the curve has an inflection at time ln(Kc)/((1 + Kc)k). Both k and Kc are taken positive, and log denotes the natural logarithm.
-/

open Real

namespace GrowthLawOfASelfPromoted

/-- For positive coverage x ≠ 1, the reciprocal of the growth law's coverage factor (1 − x)(1 + Kc·x) splits into partial fractions as (1/(1 − x) + Kc/(1 + Kc·x))/(1 + Kc). -/
theorem growth_law_partial_fractions (x Kc : ℝ) (hx : 0 < x) (hKc : 0 < Kc) (hne : (1 - x) * (1 + Kc * x) ≠ 0)
    (hne1 : 1 - x ≠ 0) :
    1 / ((1 - x) * (1 + Kc * x)) = (1 / (1 - x) + Kc / (1 + Kc * x)) / (1 + Kc) := by
  field_simp
  ring

/-- For 0 < x < 1, the derivative with respect to x of the time to reach coverage x is the reciprocal of the uptake rate k(1 − x)(1 + Kc·x). -/
theorem deriv_time_to_coverage_eq_inverse_rate (x k Kc : ℝ) (hx : 0 < x) (hk : 0 < k) (hKc : 0 < Kc) (hne : 1 - x ≠ 0)
    (hne1 : k * (1 - x) * (1 + Kc * x) ≠ 0) :
    deriv (fun x ↦ log ((1 + Kc * x) / (1 - x)) / ((1 + Kc) * k)) x = 1 / (k * (1 - x) * (1 + Kc * x)) := by
  have hder : HasDerivAt (fun x ↦ log ((1 + Kc * x) / (1 - x)) / ((1 + Kc) * k)) _ x :=
    (((((hasDerivAt_id' _).const_mul Kc).const_add 1).fun_div ((hasDerivAt_id' _).const_sub 1) hne).log (by positivity)).div_const ((1 + Kc) * k)
  rw [hder.deriv]
  field_simp
  ring

/-- At every positive time, the time derivative of the growth curve xs equals the uptake rate k(1 − xs)(1 + Kc·xs). -/
theorem growth_curve_satisfies_growth_law (k Kc t xs : ℝ) (hk : 0 < k) (hKc : 0 < Kc) (ht : 0 < t)
    (exs : xs = (1 - exp ((-(1 + Kc)) * k * t)) / (1 + Kc * exp ((-(1 + Kc)) * k * t))) :
    deriv (fun t ↦ (1 - exp ((-(1 + Kc)) * k * t)) / (1 + Kc * exp ((-(1 + Kc)) * k * t))) t = k * (1 - xs) * (1 + Kc * xs) := by
  subst exs
  have hder : HasDerivAt (fun t ↦ (1 - exp ((-(1 + Kc)) * k * t)) / (1 + Kc * exp ((-(1 + Kc)) * k * t))) _ t :=
    (((hasDerivAt_id' _).const_mul ((-(1 + Kc)) * k)).exp.const_sub 1).fun_div ((((hasDerivAt_id' _).const_mul ((-(1 + Kc)) * k)).exp.const_mul Kc).const_add 1) (by positivity)
  rw [hder.deriv]
  field_simp
  ring

/-- At t = 0 the growth curve gives an uncovered fraction of 1, a bare surface. -/
theorem uncovered_fraction_initially_one (k Kc : ℝ) (hk : 0 < k) (hKc : 0 < Kc) :
    1 - (1 - exp ((-(1 + Kc)) * k * 0)) / (1 + Kc * exp ((-(1 + Kc)) * k * 0)) = 1 := by
  norm_num

/-- At fixed k, the derivative with respect to Kc of ln(Kc)/((1 + Kc)k), which is the inflection time when Kc > 1, equals (1 + 1/Kc − ln(Kc))/(k(1 + Kc)²). -/
theorem deriv_inflection_time_wrt_promotion_factor (k Kc : ℝ) (hk : 0 < k) (hKc : 0 < Kc) :
    deriv (fun Kc ↦ log Kc / ((1 + Kc) * k)) Kc = (1 + 1 / Kc - log Kc) / (k * (1 + Kc) ^ 2) := by
  have hder : HasDerivAt (fun Kc ↦ log Kc / ((1 + Kc) * k)) _ Kc :=
    ((hasDerivAt_id' _).log (by positivity)).fun_div (((hasDerivAt_id' _).const_add 1).mul_const k) (by positivity)
  rw [hder.deriv]
  field_simp
  ring

end GrowthLawOfASelfPromoted
